import Mathlib

/-!
# Leakage decay of a floating negative bitline

An SRAM bitline is driven below ground and left floating at time zero. Its voltage is −u, with initial value −u0, and its capacitance C is constant. Identical n-channel access transistors, with gates and bodies at ground, connect it to cell nodes held at a fixed high level. They conduct in weak inversion, and their channel currents are the only currents into the bitline. The bitline acts as their source.

The potential of the barrier region in a transistor is s0 − a·u, where s0 is its value at zero bitline voltage and a is the source coupling coefficient. The thermal voltage is w = k_B·T/q. With the reverse diffusion term neglected, each leakage current is proportional to exp(u/p), where p = w/(1 − a). The time since disconnection is t, and tau = C·p/I, where I is the total leakage current at zero bitline voltage.
-/

open Real

namespace LeakageDecayOfAFloatingNegative

/-- The barrier potential measured from the source, divided by the thermal voltage, is (s0 − a·u + u)/w. Its derivative with respect to u is 1/p, with p = w/(1 − a). -/
theorem deriv_source_barrier_exponent_wrt_u (u s0 w a : ℝ) (hu : 0 < u) (hs0 : 0 < s0) (hw : 0 < w) (ha : 0 < a)
    (hne : w / (1 - a) ≠ 0) (hne1 : 1 - a ≠ 0) :
    deriv (fun u ↦ (s0 - a * u + u) / w) u = 1 / (w / (1 - a)) := by
  have hder : HasDerivAt (fun u ↦ (s0 - a * u + u) / w) _ u :=
    ((((hasDerivAt_id' _).const_mul a).const_sub s0).fun_add (hasDerivAt_id' _)).div_const w
  rw [hder.deriv]
  field_simp
  ring

/-- For the decay law u = −p·ln(exp(−u0/p) + t/tau), where the bitline voltage is −u, the derivative of u with respect to u0 at fixed time t is t*/(t* + t), with t* = tau·exp(−u0/p). -/
theorem deriv_decay_law_wrt_initial_u0 (u0 p tau t : ℝ) (hu0 : 0 < u0) (hp : 0 < p) (htau : 0 < tau) (ht : 0 < t) :
    deriv (fun u0 ↦ (-p) * log (exp ((-u0) / p) + t / tau)) u0 = tau * exp ((-u0) / p) / (tau * exp ((-u0) / p) + t) := by
  have hder : HasDerivAt (fun u0 ↦ (-p) * log (exp ((-u0) / p) + t / tau)) _ u0 :=
    ((((hasDerivAt_id' _).fun_neg.div_const p).exp.add_const (t / tau)).log (by positivity)).const_mul (-p)
  rw [hder.deriv]
  field_simp

end LeakageDecayOfAFloatingNegative
